import Mathlib

/-!
# Levelling the centre and rim of a wafer resting on a ring

A wafer of radius aa, uniform thickness th, density rho, Young's modulus Ey and Poisson's ratio n rests under gravitational acceleration gg on a concentric ring of radius b; x = b²/aa². It is modelled as a thin, isotropic, linearly elastic Kirchhoff plate with small deflections and a free rim. The ring exerts only a vertical line force. The load per area is q = rho·gg·th, the rigidity is D = Ey·th³/[12(1−n²)], and kk = (1−n)/(1+n).

The rim's depth below the centre, in units of q·aa⁴/(64D), is taken to be H = −4∫₀¹ℓW dt. Here t = r²/aa² at radius r, W = 1+kk−log(t), and ℓ is the net downward force inside r divided by the wafer's weight: t inside the ring, t−1 outside. Omitting the overhang's load (ℓ = x−1 outside) gives a wrong depth H_w. The theorems check algebraic steps.
-/

open Real

namespace LevellingTheCentreAndRimOf

/-- For a positive Poisson's ratio n, the constant 1 + kk, which is the value of W at the rim, equals 2/(1 + n). -/
theorem weight_function_at_rim_eq (n : ℝ) (hn : 0 < n) :
    1 + (1 - n) / (1 + n) = 2 / (1 + n) := by
  field_simp
  ring

/-- With the ring at the rim (x = 1), the wrong expression H_w = 8 − 16x + 5x² + (4x − 2x²) log x + 2kk(2 − 4x + x²) takes the value −(3 + 2kk). -/
theorem wrong_depth_at_rim_support (kk : ℝ) (hkk : 0 < kk) :
    8 - 16 * 1 + 5 * 1 ^ 2 + (4 * 1 - 2 * 1 ^ 2) * log 1 + 2 * kk * (2 - 4 * 1 + 1 ^ 2) = -(3 + 2 * kk) := by
  simp
  ring

/-- For a positive Poisson's ratio n, the magnitude 3 + 2kk of the scaled sag of a plate supported at its rim equals (5 + n)/(1 + n). -/
theorem rim_supported_sag_in_poisson_ratio (n : ℝ) (hn : 0 < n) :
    3 + 2 * (1 - n) / (1 + n) = (5 + n) / (1 + n) := by
  field_simp
  ring

/-- For positive x and n, the expression for the scaled rim depth H with the overhang's load included, 4[(1 − x)(3 + n)/(1 + n) + x log x] − (5 + n)/(1 + n), equals 5 − 8x + 4x log x + 2(1 − 2x)(1 − n)/(1 + n). -/
theorem rim_depth_with_overhang_load_simplified (x n : ℝ) (hx : 0 < x) (hn : 0 < n) :
    8 * ((1 - x) * (3 + n) / (2 * (1 + n)) + x * log x / 2) - (5 + n) / (1 + n) = 5 - 8 * x + 4 * x * log x + 2 * (1 - n) / (1 + n) * (1 - 2 * x) := by
  field_simp
  ring

/-- With the self-weight load and the rigidity written out, the deflection scale q·aa⁴/(64D) equals 3·rho·gg·(1 − n²)·aa⁴/(16·Ey·th²). -/
theorem deflection_scale_inverse_square_in_thickness (n rho gg th Ey aa : ℝ) (hn : 0 < n) (hrho : 0 < rho) (hgg : 0 < gg) (hth : 0 < th)
    (hEy : 0 < Ey) (haa : 0 < aa) (hne : 64 * Ey * th ^ 3 / (12 * (1 - n ^ 2)) ≠ 0)
    (hne1 : 12 * (1 - n ^ 2) ≠ 0) :
    rho * gg * th * aa ^ 4 / (64 * Ey * th ^ 3 / (12 * (1 - n ^ 2))) = 3 * rho * gg * (1 - n ^ 2) * aa ^ 4 / (16 * Ey * th ^ 2) := by
  field_simp
  ring

end LevellingTheCentreAndRimOf
